import Mathlib

/-!
# Breit–Pauli energy and first-order orbital change for a screened 1s² ion

Two electrons in a spin singlet are bound to an infinitely heavy point nucleus of charge Zs, in Hartree atomic units. Both occupy the orbital √(ζ³/π)·exp(−ζr), where r is the distance from the nucleus. Two results are taken as premises: the nonrelativistic energy is least at the screened exponent ζ = Zs − 5/16, and the first-order Breit–Pauli relativistic correction is α²ζ³(Zs − 5ζ/4 + 1/8), with α the fine-structure constant.

In the second theorem, x = Zs·r is the scaled radius and y = 1/Zs is the inverse nuclear charge. The screened orbital divided by the unscreened hydrogenic orbital (ζ = Zs) is (√(1 − 5y/16))³·exp(5xy/16). The derivative of this ratio is taken with respect to y at fixed x.
-/

open Real

namespace BreitPauliEnergyAndFirstOrder

/-- At the screened exponent ζ = Zs − 5/16, the expression ζ³(Zs − 5ζ/4 + 1/8) for the Breit–Pauli correction divided by α² equals −(Zs − 5/16)³(Zs/4 − 33/64). -/
theorem breit_pauli_energy_at_screened_exponent (Zs : ℝ) (hZs : 0 < Zs) :
    (Zs - 5 / 16) ^ 3 * (Zs - 5 * (Zs - 5 / 16) / 4 + 1 / 8) = (-(Zs - 5 / 16) ^ 3) * (Zs / 4 - 33 / 64) := by
  ring

/-- At a fixed scaled radius x > 0, the ratio of the screened to the unscreened orbital has the derivative (5/16)(x − 3/2) with respect to the inverse nuclear charge y at y = 0. -/
theorem screened_orbital_ratio_first_order_coefficient (x : ℝ) (hx : 0 < x) :
    deriv (fun y ↦ (√(1 - 5 * y / 16)) ^ 3 * exp (5 * x * y / 16)) 0 = 5 * (x - 3 / 2) / 16 := by
  have hder : HasDerivAt (fun y ↦ (√(1 - 5 * y / 16)) ^ 3 * exp (5 * x * y / 16)) _ 0 :=
    ((((((hasDerivAt_id' _).const_mul 5).div_const 16).const_sub 1).sqrt (by positivity)).fun_pow 3).fun_mul (((hasDerivAt_id' _).const_mul (5 * x)).div_const 16).exp
  rw [hder.deriv]
  simp
  ring

end BreitPauliEnergyAndFirstOrder
